import Mathlib

/-!
# Star and mesh networks of thermal conductances

Heat flows in steady state through constant thermal conductances, each flow being the conductance times the temperature difference between its ends.

In the first network, a star, the conductances u1, u2, u3, u4 join an internal node to four terminals at the absolute temperatures v1, v2, v3, v4. The node releases the power pb. su is the sum of the four conductances, and vb is the node temperature given by the heat balance at the node. Heat flows at the terminals count as positive into the network.

The second network is a triangle of positive conductances: x between terminals 1 and 2, y between 1 and 3, z between 2 and 3. h1, h2, h3 are the branch conductances of a star, from its node to terminals 1, 2 and 3, calculated from x, y and z.
-/

open Real

namespace StarAndMeshNetworksOfThermal

/-- The heat flows entering the star at its four terminals add up to −pb. The terminals together thus receive the power released at the node. -/
theorem terminal_heat_flows_sum_to_neg_node_power (u1 u2 u3 u4 v1 v2 v3 v4 pb su vb : ℝ) (hu1 : 0 < u1) (hu2 : 0 < u2) (hu3 : 0 < u3)
    (hu4 : 0 < u4) (hv1 : 0 < v1) (hv2 : 0 < v2) (hv3 : 0 < v3) (hv4 : 0 < v4) (hpb : 0 < pb)
    (esu : su = u1 + u2 + u3 + u4)
    (evb : vb = (u1 * v1 + u2 * v2 + u3 * v3 + u4 * v4 + pb) / su) :
    u1 * (v1 - vb) + u2 * (v2 - vb) + u3 * (v3 - vb) + u4 * (v4 - vb) = -pb := by
  subst evb esu
  field_simp
  ring

/-- The heat flow entering at terminal 1 is that of a mesh with conductances u1·u2/su, u1·u3/su and u1·u4/su to the other terminals, less the share u1/su of the node's power. -/
theorem terminal_heat_flow_eq_mesh_flow_sub_power_share (u1 u2 u3 u4 v1 v2 v3 v4 pb su vb : ℝ) (hu1 : 0 < u1) (hu2 : 0 < u2) (hu3 : 0 < u3)
    (hu4 : 0 < u4) (hv1 : 0 < v1) (hv2 : 0 < v2) (hv3 : 0 < v3) (hv4 : 0 < v4) (hpb : 0 < pb)
    (esu : su = u1 + u2 + u3 + u4)
    (evb : vb = (u1 * v1 + u2 * v2 + u3 * v3 + u4 * v4 + pb) / su) :
    u1 * (v1 - vb) = u1 * u2 / su * (v1 - v2) + u1 * u3 / su * (v1 - v3) + u1 * u4 / su * (v1 - v4) - u1 * pb / su := by
  subst evb esu
  field_simp
  ring

/-- The product of star branches 1 and 2, divided by the sum of all three branches, equals the triangle's conductance between terminals 1 and 2. -/
theorem star_branches_give_triangle_conductance_12 (x y z h1 h2 h3 : ℝ) (hx : 0 < x) (hy : 0 < y) (hz : 0 < z)
    (eh1 : h1 = x + y + x * y / z) (eh2 : h2 = x + z + x * z / y)
    (eh3 : h3 = y + z + y * z / x) :
    h1 * h2 / (h1 + h2 + h3) = x := by
  subst eh3 eh2 eh1
  field_simp
  ring

/-- The product of star branches 1 and 3, divided by the sum of all three branches, equals the triangle's conductance between terminals 1 and 3. -/
theorem star_branches_give_triangle_conductance_13 (x y z h1 h2 h3 : ℝ) (hx : 0 < x) (hy : 0 < y) (hz : 0 < z)
    (eh1 : h1 = x + y + x * y / z) (eh2 : h2 = x + z + x * z / y)
    (eh3 : h3 = y + z + y * z / x) :
    h1 * h3 / (h1 + h2 + h3) = y := by
  subst eh3 eh2 eh1
  field_simp
  ring

/-- The product of star branches 2 and 3, divided by the sum of all three branches, equals the triangle's conductance between terminals 2 and 3. -/
theorem star_branches_give_triangle_conductance_23 (x y z h1 h2 h3 : ℝ) (hx : 0 < x) (hy : 0 < y) (hz : 0 < z)
    (eh1 : h1 = x + y + x * y / z) (eh2 : h2 = x + z + x * z / y)
    (eh3 : h3 = y + z + y * z / x) :
    h2 * h3 / (h1 + h2 + h3) = z := by
  subst eh3 eh2 eh1
  field_simp
  ring

end StarAndMeshNetworksOfThermal
